import Mathlib

/-!
# Condensation on a wettable particle: Kelvin diameter and droplet growth

Supersaturated vapour condenses on a smooth, insoluble, completely wettable sphere and forms a concentric liquid film with the properties of the bulk liquid. Temperature and vapour pressure around the particle stay constant. d is the outer diameter of particle plus film, g the surface tension, v the volume per molecule in the liquid, and tau = k_B·T the thermal energy. s is the saturation ratio, the vapour pressure divided by its equilibrium value over flat liquid, and L is its natural logarithm. The Kelvin diameter, at which film and vapour are in equilibrium, is 4·g·v/(tau·L). J is the net number of molecules that the droplet gains per unit surface area and time. The expression π·d³/(6·v) counts the molecules in a liquid sphere of diameter d; a solid core of fixed size only subtracts a constant.
-/

open Real

namespace CondensationOnAWettableParticleKelvin

/-- The surface tension times the derivative of the sphere's area with respect to its diameter, divided by the same derivative of its volume, equals 4g/d. This is the excess pressure in the liquid when the work of the pressure difference balances the increase in surface energy. -/
theorem young_laplace_pressure_from_area_and_volume_derivatives (d g : ℝ) (hd : 0 < d) (hg : 0 < g) (hne : deriv (fun d ↦ π * d ^ 3 / 6) d ≠ 0) :
    g * deriv (fun d ↦ π * d ^ 2) d / deriv (fun d ↦ π * d ^ 3 / 6) d = 4 * g / d := by
  have hder1 : HasDerivAt (fun d ↦ π * d ^ 2) _ d :=
    ((hasDerivAt_id' _).fun_pow 2).const_mul π
  have hder2 : HasDerivAt (fun d ↦ π * d ^ 3 / 6) _ d :=
    (((hasDerivAt_id' _).fun_pow 3).const_mul π).div_const 6
  rw [hder1.deriv, hder2.deriv]
  field_simp
  ring

/-- For a droplet without a solid core, the free energy of formation at the Kelvin diameter is 16πg³v²/(3(tau·L)²). -/
theorem free_energy_of_particle_free_droplet_at_kelvin_diameter (g v tau L : ℝ) (hg : 0 < g) (hv : 0 < v) (htau : 0 < tau) (hL : 0 < L) :
    (-π) * ((4 * g * v / (tau * L)) ^ 3 - 0 ^ 3) / (6 * v) * tau * L + π * g * ((4 * g * v / (tau * L)) ^ 2 - 0 ^ 2) = 16 * π * g ^ 3 * v ^ 2 / (3 * (tau * L) ^ 2) := by
  field_simp
  ring

/-- The net gain of molecules over the droplet surface, divided by the number of molecules needed per unit increase in diameter, gives the growth speed 2vJ of the diameter. -/
theorem diameter_growth_speed_from_net_molecular_flux (d v J : ℝ) (hd : 0 < d) (hv : 0 < v) (hJ : 0 < J)
    (hne : deriv (fun d ↦ π * d ^ 3 / (6 * v)) d ≠ 0) :
    π * d ^ 2 * J / deriv (fun d ↦ π * d ^ 3 / (6 * v)) d = 2 * v * J := by
  have hder : HasDerivAt (fun d ↦ π * d ^ 3 / (6 * v)) _ d :=
    (((hasDerivAt_id' _).fun_pow 3).const_mul π).div_const (6 * v)
  rw [hder.deriv]
  field_simp
  ring

/-- At fixed temperature, surface tension and molecular volume, the relative change of the Kelvin diameter per relative change of the saturation ratio s is −1/ln s. -/
theorem relative_sensitivity_of_kelvin_diameter_to_saturation_ratio (g v tau s : ℝ) (hg : 0 < g) (hv : 0 < v) (htau : 0 < tau) (hs : 0 < s)
    (hne : 4 * g * v / (tau * log s) ≠ 0) (hne1 : tau * log s ≠ 0) (hne2 : log s ≠ 0) :
    deriv (fun s ↦ 4 * g * v / (tau * log s)) s * s / (4 * g * v / (tau * log s)) = (-1) / log s := by
  have hder : HasDerivAt (fun s ↦ 4 * g * v / (tau * log s)) _ s :=
    (hasDerivAt_const _ (4 * g * v)).fun_div (((hasDerivAt_id' _).log (by positivity)).const_mul tau) hne1
  rw [hder.deriv]
  field_simp
  ring

end CondensationOnAWettableParticleKelvin
